import Mathlib

/-!
# Two model sodium atoms: RPA polarisability and coupled oscillators at fixed density

Each of two distant, nonoverlapping sodium atoms is modelled as one electron in a harmonic well of frequency w (Hartree atomic units). At imaginary frequency iu, an isolated atom has polarisability 1/(w² + u²). The random-phase approximation (RPA), restricted to the three lowest s→p transitions, divides this by 1 + 2wa/(w² + u²). Here a = ∬ρ(r)ρ(r′)/|r − r′| d³r d³r′ is the Coulomb integral of one transition density ρ with itself.

In the interacting treatment, the electrons are coupled along each Cartesian direction by λτss′, with displacements s and s′, interaction strength λ and dipole coefficient τ. The wells are adjusted to keep the isolated atoms' densities. The two normal modes then have frequencies ω₊ = w/(1 − y) and ω₋ = w/(1 + y), with a dimensionless parameter y (physically |y| < 1). The coupling is λτ = (ω₊² − ω₋²)/2, and the kinetic energy in that direction is (ω₊ + ω₋)/4.
-/

open Real

namespace TwoModelSodiumAtomsRpaPolarisability

/-- For positive u, w and a, dividing the polarisability 1/(w² + u²) by the RPA factor 1 + 2wa/(w² + u²) gives 1/(Ω² + u²), with squared resonance frequency Ω² = w² + 2wa. -/
theorem rpa_polarisability_has_shifted_resonance (u w a : ℝ) (hu : 0 < u) (hw : 0 < w) (ha : 0 < a) :
    1 / (w ^ 2 + u ^ 2) / (1 + 2 * w * a / (w ^ 2 + u ^ 2)) = 1 / (w ^ 2 + 2 * w * a + u ^ 2) := by
  field_simp
  ring

/-- For w > 0 and y > 0 with y ≠ 1, half the difference of the squares of the mode frequencies w/(1 − y) and w/(1 + y), which is the coupling λτ, equals 2w²y/(1 − y²)². -/
theorem dipole_coupling_in_terms_of_mode_parameter (w y : ℝ) (hw : 0 < w) (hy : 0 < y) (hne : 1 - y ≠ 0) (hne1 : (1 - y ^ 2) ^ 2 ≠ 0) :
    ((w / (1 - y)) ^ 2 - (w / (1 + y)) ^ 2) / 2 = 2 * w ^ 2 * y / (1 - y ^ 2) ^ 2 := by
  grind

/-- For w > 0 and y > 0 with y ≠ 1, the kinetic energy (ω₊ + ω₋)/4 in one direction, minus its uncoupled value w/2, equals wy²/[2(1 − y²)]. -/
theorem kinetic_energy_excess_in_terms_of_mode_parameter (w y : ℝ) (hw : 0 < w) (hy : 0 < y) (hne : 1 - y ≠ 0) (hne1 : 2 * (1 - y ^ 2) ≠ 0) :
    (w / (1 - y) + w / (1 + y)) / 4 - w / 2 = w * y ^ 2 / (2 * (1 - y ^ 2)) := by
  grind

end TwoModelSodiumAtomsRpaPolarisability
